import Mathlib

/-!
# Electrostatic curvature of the energy of a charged dielectric sphere

A sphere of radius a and relative permittivity kap stands in vacuum (permittivity e0). Adding x electrons spreads the free charge q = −e·x uniformly through it. At distance r < a from the centre the potential is q/(4π·e0)·(1/a + (a² − r²)/(2·kap·a³)). The field energy U has curvature Cs = d²U/dx² = e²/(4π·e0·a)·(1 + 1/(5·kap)). Wrongly dividing the outside field energy by kap too would replace this bracket by 6/(5·kap).

U is taken as the whole quadratic part of the total energy E(x). By Janak's theorem the one-sided slopes at x = 0 are the neutral sphere's highest occupied and lowest unoccupied eigenvalues, eH and eL. Thus E(x) − E(0) is eH·x + Cs·x²/2 for −1 ≤ x ≤ 0, and Ep = eL·x + Cs·x²/2 for 0 ≤ x ≤ 1. The ionisation energy is I = E(−1) − E(0), the electron affinity A = E(0) − E(1).
-/

open Real

namespace ElectrostaticCurvatureOfTheEnergyOf

/-- For positive q, minus the radial derivative of the interior potential equals the field q·r/(4π·e0·kap·a³). -/
theorem interior_field_from_potential (r a q kap e0 : ℝ) (hr : 0 < r) (ha : 0 < a) (hq : 0 < q) (hkap : 0 < kap) (he0 : 0 < e0) :
    -deriv (fun r ↦ q / (4 * π * e0) * (1 / a + (a ^ 2 - r ^ 2) / (2 * kap * a ^ 3))) r = q * r / (4 * π * e0 * kap * a ^ 3) := by
  have hder : HasDerivAt (fun r ↦ q / (4 * π * e0) * (1 / a + (a ^ 2 - r ^ 2) / (2 * kap * a ^ 3))) _ r :=
    (((((hasDerivAt_id' _).fun_pow 2).const_sub (a ^ 2)).div_const (2 * kap * a ^ 3)).const_add (1 / a)).const_mul (q / (4 * π * e0))
  rw [hder.deriv]
  ring

/-- The quadratic energy curve, evaluated at x = −1, gives the ionisation energy I = −eH + Cs/2. -/
theorem ionisation_energy_eq_neg_homo_add_half_curvature (Cs eH : ℝ) (hCs : 0 < Cs) :
    eH * (-1) + Cs * (-1) ^ 2 / 2 = (-eH) + Cs / 2 := by
  ring

/-- The quadratic energy curve, evaluated at x = 1, gives the electron affinity A = −eL − Cs/2. -/
theorem electron_affinity_eq_neg_lumo_sub_half_curvature (Cs eL : ℝ) (hCs : 0 < Cs) :
    -(eL * 1 + Cs * 1 ^ 2 / 2) = (-eL) - Cs / 2 := by
  ring

/-- For the quadratic energy curve, I − A equals the eigenvalue gap eL − eH plus the curvature Cs. -/
theorem ionisation_sub_affinity_eq_eigenvalue_gap_add_curvature (Cs eH eL : ℝ) (hCs : 0 < Cs) :
    eH * (-1) + Cs * (-1) ^ 2 / 2 + (eL * 1 + Cs * 1 ^ 2 / 2) = eL - eH + Cs := by
  ring

/-- On the electron-addition branch, the energy minus its chord from x = 0 to x = 1 equals −Cs·x·(1 − x)/2. -/
theorem energy_deviation_from_chord (Cs x eL Ep : ℝ) (hCs : 0 < Cs) (eEp : Ep = eL * x + Cs * x ^ 2 / 2) :
    Ep - x * (eL * 1 + Cs * 1 ^ 2 / 2) = (-Cs) * x * (1 - x) / 2 := by
  subst eEp
  ring

/-- In units of e²/(4π·e0·a), the correct curvature 1 + 1/(5·kap) minus the wrongly screened curvature 6/(5·kap) equals 1 − 1/kap. -/
theorem correct_minus_wrongly_screened_curvature (kap : ℝ) (hkap : 0 < kap) :
    1 + 1 / (5 * kap) - 6 / (5 * kap) = 1 - 1 / kap := by
  ring

end ElectrostaticCurvatureOfTheEnergyOf
